import Mathlib

/-!
# Edge conditions for adatoms on a circular island

Atoms land on top of a circular one-layer island of radius Rs, diffuse there and can step down over the edge. Fs is the number of atoms landing per unit area and unit time, and Ds is the diffusion coefficient on top. The descent coefficient Dp is defined by the loss over the edge per unit edge length and unit time, which is Dp times the adatom density at the edge. The distance from the island centre is r.

With steady deposition and encounters between adatoms neglected, the adatom density is n(r) = Fs·((Rs² − r²)/(4·Ds) + Rs/(2·Dp)).

In a second situation, one atom is held at the centre and another diffuses, without further deposition. They make contact at separation s. The probability that the moving atom, starting at r, leaves the island before contact is φ(r) = log(r/s)/(Ds/(Dp·Rs) + log(Rs/s)).
-/

open Real

namespace EdgeConditionsForAdatomsOnA

/-- At the island edge, the outward diffusion current of the adatom density n equals the descent loss per unit edge length. -/
theorem diffusion_current_eq_descent_loss_at_edge (Rs Fs Ds Dp : ℝ) (hRs : 0 < Rs) (hFs : 0 < Fs) (hDs : 0 < Ds) (hDp : 0 < Dp) :
    (-Ds) * deriv (fun r ↦ Fs * ((Rs ^ 2 - r ^ 2) / (4 * Ds) + Rs / (2 * Dp))) Rs = Dp * (Fs * ((Rs ^ 2 - Rs ^ 2) / (4 * Ds) + Rs / (2 * Dp))) := by
  have hder : HasDerivAt (fun r ↦ Fs * ((Rs ^ 2 - r ^ 2) / (4 * Ds) + Rs / (2 * Dp))) _ Rs :=
    (((((hasDerivAt_id' _).fun_pow 2).const_sub (Rs ^ 2)).div_const (4 * Ds)).add_const (Rs / (2 * Dp))).const_mul Fs
  rw [hder.deriv]
  field_simp
  ring

/-- At the island edge, Ds times the radial derivative of the escape probability φ equals Dp times 1 − φ. -/
theorem escape_probability_edge_condition (s Rs Ds Dp : ℝ) (hs : 0 < s) (hRs : 0 < Rs) (hDs : 0 < Ds) (hDp : 0 < Dp)
    (hne : Ds / (Dp * Rs) + log (Rs / s) ≠ 0) :
    Ds * deriv (fun r ↦ log (r / s) / (Ds / (Dp * Rs) + log (Rs / s))) Rs = Dp * (1 - log (Rs / s) / (Ds / (Dp * Rs) + log (Rs / s))) := by
  have hder : HasDerivAt (fun r ↦ log (r / s) / (Ds / (Dp * Rs) + log (Rs / s))) _ Rs :=
    (((hasDerivAt_id' _).div_const s).log (by positivity)).div_const (Ds / (Dp * Rs) + log (Rs / s))
  rw [hder.deriv]
  grind

end EdgeConditionsForAdatomsOnA
